import Mathlib

/-!
# Avalanche pulse of a cell array at a feedback amplifier with finite bandwidth

An avalanche injects an impulse of charge into an array of n identical linear cells at rest. Each cell is a diode capacitance cd in series with resistance rq and capacitance cq in parallel; cg is the capacitance from input node to ground. The array feeds an otherwise ideal inverting amplifier with open-loop gain A/(1+sT) and feedback resistance rf. Here s is the Laplace variable and r = rf/(1+A) the low-frequency input resistance. Further, al = rq·cq, kap = kc = rq(cd+cq), eta = uc = r(cg+n·cd), and be = bc = r·rq(cg(cd+cq)+n·cd·cq). D0s = E0 is the pulse denominator for T = 0, Ds that for general T. The normalised output (1+al·s)/Ds is the transformed amplifier output divided by −A, r and the charge.
-/

open Real

namespace AvalanchePulseOfACellArray

/-- The pulse denominator obtained from the current balance, which contains the closed-loop lag T/(1+A), equals (1+sT) times the ideal denominator D0s minus A/(1+A)·T·s·(1+kc·s). -/
theorem pulse_denominator_eq_ideal_form_with_lag (s rf rq cd cq cg n T A r bc kc uc D0s Ds : ℝ) (hs : 0 < s) (hrf : 0 < rf) (hrq : 0 < rq)
    (hcd : 0 < cd) (hcq : 0 < cq) (hcg : 0 < cg) (hn : 0 < n) (hT : 0 < T) (hA : 0 < A)
    (er : r = rf / (1 + A)) (ebc : bc = r * rq * (cg * (cd + cq) + n * cd * cq))
    (ekc : kc = rq * (cd + cq)) (euc : uc = r * (cg + n * cd))
    (eD0s : D0s = 1 + (kc + uc) * s + bc * s ^ 2)
    (eDs : Ds = (1 + s * T) * D0s - A / (1 + A) * T * s * (1 + s * kc)) :
    (1 + s * T / (1 + A)) * (1 + kc * s) + (1 + s * T) * s * (uc + bc * s) = Ds := by
  subst eDs eD0s euc ekc ebc er
  field_simp
  ring

/-- At fixed s, the derivative of the normalised output with respect to the open-loop time constant T, taken at T = 0, is the ideal normalised pulse (1+al·s)/E0 times −s + A/(1+A)·s·(1+kap·s)/E0. -/
theorem deriv_normalised_output_wrt_lag_at_zero (s A al kap eta be E0 : ℝ) (hs : 0 < s) (hA : 0 < A) (hal : 0 < al) (hkap : 0 < kap)
    (heta : 0 < eta) (hbe : 0 < be)
    (hne : (1 + s * 0) * (1 + (kap + eta) * s + be * s ^ 2) - A / (1 + A) * 0 * s * (1 + kap * s) ≠ 0)
    (eE0 : E0 = 1 + (kap + eta) * s + be * s ^ 2) :
    deriv (fun T ↦ (1 + al * s) / ((1 + s * T) * (1 + (kap + eta) * s + be * s ^ 2) - A / (1 + A) * T * s * (1 + kap * s))) 0 = (1 + al * s) / E0 * ((-s) + A / (1 + A) * s * (1 + kap * s) / E0) := by
  subst eE0
  have hder : HasDerivAt (fun T ↦ (1 + al * s) / ((1 + s * T) * (1 + (kap + eta) * s + be * s ^ 2) - A / (1 + A) * T * s * (1 + kap * s))) _ 0 :=
    (hasDerivAt_const _ (1 + al * s)).fun_div (((((hasDerivAt_id' _).const_mul s).const_add 1).mul_const (1 + (kap + eta) * s + be * s ^ 2)).fun_sub ((((hasDerivAt_id' _).const_mul (A / (1 + A))).mul_const s).mul_const (1 + kap * s))) (by positivity)
  rw [hder.deriv]
  field_simp
  ring

/-- Minus the derivative of the normalised output with respect to s, taken at s = 0, is kap + eta − al + T/(1+A). This is the centroid time of the pulse. -/
theorem neg_deriv_normalised_output_wrt_s_at_zero (T A al kap eta be : ℝ) (hT : 0 < T) (hA : 0 < A) (hal : 0 < al) (hkap : 0 < kap)
    (heta : 0 < eta) (hbe : 0 < be)
    (hne : (1 + 0 * T) * (1 + (kap + eta) * 0 + be * 0 ^ 2) - A / (1 + A) * T * 0 * (1 + kap * 0) ≠ 0) :
    -deriv (fun s ↦ (1 + al * s) / ((1 + s * T) * (1 + (kap + eta) * s + be * s ^ 2) - A / (1 + A) * T * s * (1 + kap * s))) 0 = kap + eta - al + T / (1 + A) := by
  have hder : HasDerivAt (fun s ↦ (1 + al * s) / ((1 + s * T) * (1 + (kap + eta) * s + be * s ^ 2) - A / (1 + A) * T * s * (1 + kap * s))) _ 0 :=
    (((hasDerivAt_id' _).const_mul al).const_add 1).fun_div (((((hasDerivAt_id' _).mul_const T).const_add 1).fun_mul ((((hasDerivAt_id' _).const_mul (kap + eta)).const_add 1).fun_add (((hasDerivAt_id' _).fun_pow 2).const_mul be))).fun_sub (((hasDerivAt_id' _).const_mul (A / (1 + A) * T)).fun_mul (((hasDerivAt_id' _).const_mul kap).const_add 1))) (by positivity)
  rw [hder.deriv]
  grind

end AvalanchePulseOfACellArray
